import Mathlib

/-!
# Inferring PBE exchange parameters from the nuclear cusp of Li⁺: extrapolation errors and sensitivity

The parameters μ and K of the PBE exchange enhancement factor F(p) = 1 + μp/(1 + μp/K), with p the squared reduced density gradient, are inferred from nuclear-cusp and tail data of Li⁺ (atomic units).

Near the nucleus, the log-density ln ρ is modelled as ys − 2·ks·r + cs·r² + ds·r³ and read at radii hs, 2·hs, 3·hs. Here ys is ln ρ(0), and −ks is the orbital's logarithmic slope at the nucleus (the cusp).

With bs = μ/K, and pa, pb the values of p at the nucleus and at a tail point, the ratio Q = pb·F′(pa)/(F(pb) − 1) equals (1 + bs·pb)/(1 + bs·pa)², where F′ is dF/dp.

In the variance theorem, qs is the common standard uncertainty of the three ln ρ readings, and ds instead denotes the cubic coefficient's standard uncertainty. These errors are assumed independent. All variables are positive.
-/

open Real

namespace InferringPbeExchangeParametersFromThe

/-- For the values y₁, y₂, y₃ of the cubic log-density at radii hs, 2·hs, 3·hs, the cusp estimate (5y₁ − 8y₂ + 3y₃)/(4·hs) equals ks plus the error (11/2)·ds·hs². -/
theorem cusp_estimate_cubic_error (ks cs ds hs ys : ℝ) (hks : 0 < ks) (hcs : 0 < cs) (hds : 0 < ds) (hhs : 0 < hs)
    (hys : 0 < ys) :
    (5 * (ys - 2 * ks * hs + cs * hs ^ 2 + ds * hs ^ 3) - 8 * (ys - 2 * ks * (2 * hs) + cs * (2 * hs) ^ 2 + ds * (2 * hs) ^ 3) + 3 * (ys - 2 * ks * (3 * hs) + cs * (3 * hs) ^ 2 + ds * (3 * hs) ^ 3)) / (4 * hs) = ks + 11 * ds * hs ^ 2 / 2 := by
  field_simp
  ring

/-- For the values y₁, y₂, y₃ of the cubic log-density at radii hs, 2·hs, 3·hs, the extrapolation 3y₁ − 3y₂ + y₃ equals the log-density ys at the nucleus plus the error 6·ds·hs³. -/
theorem nuclear_log_density_estimate_cubic_error (ks cs ds hs ys : ℝ) (hks : 0 < ks) (hcs : 0 < cs) (hds : 0 < ds) (hhs : 0 < hs)
    (hys : 0 < ys) :
    3 * (ys - 2 * ks * hs + cs * hs ^ 2 + ds * hs ^ 3) - 3 * (ys - 2 * ks * (2 * hs) + cs * (2 * hs) ^ 2 + ds * (2 * hs) ^ 3) + (ys - 2 * ks * (3 * hs) + cs * (3 * hs) ^ 2 + ds * (3 * hs) ^ 3) = ys + 6 * ds * hs ^ 3 := by
  ring

/-- The logarithmic sensitivity bs·d(ln Q)/d(bs) of the ratio Q = (1 + bs·pb)/(1 + bs·pa)², at fixed pa and pb, equals bs·pb/(1 + bs·pb) − 2·bs·pa/(1 + bs·pa). -/
theorem log_sensitivity_of_cusp_tail_ratio (bs pa pb : ℝ) (hbs : 0 < bs) (hpa : 0 < pa) (hpb : 0 < pb) :
    bs * deriv (fun bs ↦ log ((1 + bs * pb) / (1 + bs * pa) ^ 2)) bs = bs * pb / (1 + bs * pb) - 2 * bs * pa / (1 + bs * pa) := by
  have hder : HasDerivAt (fun bs ↦ log ((1 + bs * pb) / (1 + bs * pa) ^ 2)) _ bs :=
    ((((hasDerivAt_id' _).mul_const pb).const_add 1).fun_div ((((hasDerivAt_id' _).mul_const pa).const_add 1).fun_pow 2) (by positivity)).log (by positivity)
  rw [hder.deriv]
  field_simp
  ring

/-- The variance of the cusp estimate, written as the sum in quadrature of three reading errors qs with weights (5, −8, 3)/(4·hs) and the cubic-term uncertainty (11/2)·ds·hs², simplifies to 49·qs²/(8·hs²) + 121·ds²·hs⁴/4. -/
theorem cusp_estimate_variance_simplified (ds hs qs : ℝ) (hds : 0 < ds) (hhs : 0 < hs) (hqs : 0 < qs) :
    (5 ^ 2 + 8 ^ 2 + 3 ^ 2) * qs ^ 2 / (4 * hs) ^ 2 + (11 * ds * hs ^ 2 / 2) ^ 2 = 49 * qs ^ 2 / (8 * hs ^ 2) + 121 * ds ^ 2 * hs ^ 4 / 4 := by
  ring

end InferringPbeExchangeParametersFromThe
